# A truncated vibrational ladder has a stationary state even when the full ladder has none

A rate-equation code for current-induced heating in a molecular junction cuts the vibrational levels at some $N$, solves for the stationary populations $p_n$ and reports the mean number of quanta $M=\sum_n n\,p_n$. The solve succeeds for all positive rates, so its success says nothing about whether the vibration is stable.

## The mean and its truncation error

Let level $n$ be heated to $n+1$ at rate $P(n+1)$ for $n<N$, and cooled to $n-1$ at rate $Qn$, with $P,Q>0$. The factors $n+1$ and $n$ are those of a harmonic mode whose coupling to the electrons is linear in the displacement and treated at lowest order. $P$ and $Q$ are rate constants, not probabilities: $P$ collects the processes that emit a quantum into the mode, $Q$ those that absorb one. The unique stationary distribution satisfies

$$(Q-P)M=P\,[1-(N+1)p_N],\qquad (P-Q)(N-M)=Q\,[1-(N+1)p_0].$$

- If $P<Q$, then $M\to P/(Q-P)$ as $N$ grows.
- If $P\ge Q$, then $M\ge N/2$.
- If $P>Q$, then $N-M\to Q/(P-Q)$: the mean follows the cutoff at a distance that settles to a constant.

Accepting $M$ as converged makes sense only in the first case. For $P<Q$ the first identity gives the relative truncation error of $M$ as exactly $(N+1)p_N$. For $P\ge Q$ a larger basis only moves the answer.

## From link currents to the mean

The net upward current through the link from $n$ to $n+1$ is $J_n=(n+1)(Pp_n-Qp_{n+1})$. Stationarity of level 0 gives $J_0=0$, and that of level $n$ gives $J_n=J_{n-1}$. All currents vanish, so

$$Qp_{n+1}=Pp_n,\qquad p_n=x^np_0,\qquad x=P/Q,\qquad p_0=\Big(\sum_{k=0}^N x^k\Big)^{-1}.$$

Conversely, these populations make every current zero and are therefore stationary.

Multiply $Qp_{n+1}=Pp_n$ by $n+1$ and sum over $n<N$. The left side is $QM$, the right side $P[M+1-(N+1)p_N]$, which is the first identity. Multiplying by $N-n$ instead gives $Q[N-M+1-(N+1)p_0]=P(N-M)$, the second.

For $P<Q$, $p_N\le x^N$, so $(N+1)p_N\to0$. For $P>Q$, $p_0=x^{-N}p_N\le x^{-N}$, so $(N+1)p_0\to0$. Both limits follow.

For $P\ge Q$ the populations do not decrease with $n$. Let $S_m$ and $M_m$ be the sums of $p_n$ and $np_n$ up to $m$. Then $S_m\le(m+1)p_m\le(m+1)p_{m+1}$, and if $2M_m\ge mS_m$,

$$2M_{m+1}\ge mS_m+2(m+1)p_{m+1}\ge(m+1)S_{m+1}.$$

Starting from $m=0$, induction gives $M\ge N/2$. Equality holds at $P=Q$, where the distribution is uniform, and at $N=0$, where $M=0$.

Without a cutoff, nondecreasing populations with a finite sum must tend to zero, hence all vanish, and cannot sum to 1.

## The Lean file

```lean
import Mathlib

open Filter Topology

namespace VibrationalHeatingCutoff

noncomputable section

/-- Rate of change of the population of level `n` on a ladder with upward rates `up n`
(from `n` to `n+1`) and downward rates `down n` (from `n` to `n-1`): gain minus loss. -/
def popRate (up down p : ℕ → ℝ) : ℕ → ℝ
  | 0 => down 1 * p 1 - up 0 * p 0
  | n + 1 => up n * p n + down (n + 2) * p (n + 2) - (up (n + 1) + down (n + 1)) * p (n + 1)

/-- Vibrational heating rate `P (n+1)` out of level `n`. -/
def heatRate (P : ℝ) (n : ℕ) : ℝ := P * (n + 1)

/-- Vibrational cooling rate `Q n` out of level `n`. -/
def coolRate (Q : ℝ) (n : ℕ) : ℝ := Q * n

/-- Heating rate on the truncated ladder: it is switched off from level `N` on. -/
def cutHeatRate (P : ℝ) (N n : ℕ) : ℝ := if n < N then heatRate P n else 0

/-- A stationary probability distribution of the ladder with levels `0, ..., N`. -/
structure IsStationary (P Q : ℝ) (N : ℕ) (p : ℕ → ℝ) : Prop where
  nonneg : ∀ n, 0 ≤ p n
  support : ∀ n, N < n → p n = 0
  total : ∑ n ∈ Finset.range (N + 1), p n = 1
  steady : ∀ n ≤ N, popRate (cutHeatRate P N) (coolRate Q) p n = 0

/-- The mean number of vibrational quanta on the levels `0, ..., N`. -/
def meanQuanta (N : ℕ) (p : ℕ → ℝ) : ℝ := ∑ n ∈ Finset.range (N + 1), (n : ℝ) * p n

/-- The normalised geometric distribution with ratio `P/Q` on the levels `0, ..., N`,
for `P, Q > 0`. -/
def ladderDist (P Q : ℝ) (N n : ℕ) : ℝ :=
  if n ≤ N then (P / Q) ^ n / ∑ k ∈ Finset.range (N + 1), (P / Q) ^ k else 0

variable {P Q : ℝ} {N : ℕ} {p : ℕ → ℝ}

/-- If the populations of levels `0, ..., N` are steady, no net current flows through the link from
`n` to `n+1` for any `n ≤ N`. -/
theorem zero_current {up down : ℕ → ℝ} (h : ∀ n ≤ N, popRate up down p n = 0) :
    ∀ n ≤ N, down (n + 1) * p (n + 1) = up n * p n := by
  intro n
  induction n with
  | zero =>
    intro hn
    have h0 := h 0 hn
    simp only [popRate] at h0
    show down 1 * p 1 = up 0 * p 0
    linarith
  | succ n ih =>
    intro hn
    have h1 := h (n + 1) hn
    have h2 := ih (by omega)
    simp only [popRate] at h1
    show down (n + 2) * p (n + 2) = up (n + 1) * p (n + 1)
    linear_combination h1 + h2

/-- Detailed balance: in a stationary distribution of the truncated ladder, neighbouring
populations satisfy `Q p (n+1) = P p n`. -/
theorem detailed_balance (hs : IsStationary P Q N p) {n : ℕ} (hn : n < N) :
    Q * p (n + 1) = P * p n := by
  have h := zero_current hs.steady n hn.le
  simp only [coolRate, cutHeatRate, heatRate, if_pos hn] at h
  push_cast at h
  have hne : (n : ℝ) + 1 ≠ 0 := by positivity
  exact mul_left_cancel₀ hne (by linear_combination h)

/-- For `Q > 0` the stationary populations of the truncated ladder are geometric with
ratio `P/Q`. -/
theorem geometric_populations (hQ : 0 < Q) (hs : IsStationary P Q N p) :
    ∀ n ≤ N, p n = (P / Q) ^ n * p 0 := by
  intro n
  induction n with
  | zero => intro _; simp
  | succ n ih =>
    intro hn
    have h1 : p (n + 1) = P / Q * p n := by
      rw [div_mul_eq_mul_div, eq_div_iff hQ.ne']
      linarith [detailed_balance hs (show n < N by omega)]
    rw [h1, ih (by omega), pow_succ]
    ring

/-- For `P, Q > 0` the truncated ladder has exactly one stationary distribution, the
normalised geometric one. -/
theorem stationary_iff (hP : 0 < P) (hQ : 0 < Q) :
    IsStationary P Q N p ↔ p = ladderDist P Q N := by
  have hx0 : 0 < P / Q := div_pos hP hQ
  have hZ : 0 < ∑ k ∈ Finset.range (N + 1), (P / Q) ^ k :=
    Finset.sum_pos (fun k _ => pow_pos hx0 k) ⟨0, by simp⟩
  constructor
  · intro hs
    -- normalisation fixes the ground-level population
    have h0 : (∑ k ∈ Finset.range (N + 1), (P / Q) ^ k) * p 0 = 1 := by
      rw [Finset.sum_mul, ← hs.total]
      refine Finset.sum_congr rfl fun k hk => ?_
      exact (geometric_populations hQ hs k (by have := Finset.mem_range.1 hk; omega)).symm
    funext n
    by_cases hn : n ≤ N
    · rw [ladderDist, if_pos hn, eq_div_iff hZ.ne', geometric_populations hQ hs n hn,
        mul_assoc, mul_comm (p 0), h0, mul_one]
    · rw [ladderDist, if_neg hn, hs.support n (by omega)]
  · rintro rfl
    -- every link is balanced, including the one cut at the top
    have link : ∀ n, coolRate Q (n + 1) * ladderDist P Q N (n + 1)
        = cutHeatRate P N n * ladderDist P Q N n := by
      intro n
      by_cases hn : n < N
      · have h1 : n + 1 ≤ N := hn
        have hx : Q * (P / Q) = P := by field_simp
        simp only [coolRate, cutHeatRate, heatRate, ladderDist, if_pos hn, if_pos h1,
          if_pos hn.le, pow_succ]
        push_cast
        generalize (∑ k ∈ Finset.range (N + 1), (P / Q) ^ k) = Z
        generalize P / Q = x at hx ⊢
        linear_combination (((n : ℝ) + 1) * x ^ n / Z) * hx
      · have h1 : ¬ n + 1 ≤ N := by omega
        simp only [cutHeatRate, ladderDist, if_neg hn, if_neg h1, mul_zero, zero_mul]
    refine ⟨fun n => ?_, fun n hn => ?_, ?_, fun n _ => ?_⟩
    · unfold ladderDist
      split_ifs
      · exact div_nonneg (pow_pos hx0 n).le hZ.le
      · exact le_rfl
    · rw [ladderDist, if_neg (by omega)]
    · rw [← div_self hZ.ne', Finset.sum_div]
      refine Finset.sum_congr rfl fun k hk => ?_
      rw [ladderDist, if_pos (by have := Finset.mem_range.1 hk; omega)]
    · cases n with
      | zero =>
        have h := link 0
        simp only [zero_add] at h
        simp only [popRate]
        linarith
      | succ n =>
        have h1 := link n
        have h2 : coolRate Q (n + 2) * ladderDist P Q N (n + 2)
          = cutHeatRate P N (n + 1) * ladderDist P Q N (n + 1) := link (n + 1)
        simp only [popRate]
        linear_combination h2 - h1

/-- Two exact identities for a stationary distribution of the truncated ladder: one relates `Q - P`
times the mean to the population of the top level, the other relates `P - Q` times the distance of
the mean from the cutoff to the population of the ground level. -/
theorem mean_balance (hs : IsStationary P Q N p) :
    (Q - P) * meanQuanta N p = P * (1 - (N + 1) * p N) ∧
    (P - Q) * (N - meanQuanta N p) = Q * (1 - (N + 1) * p 0) := by
  have key : ∀ m ≤ N,
      (Q - P) * meanQuanta m p = P * (∑ n ∈ Finset.range (m + 1), p n - (m + 1) * p m) ∧
      (P - Q) * (m * ∑ n ∈ Finset.range (m + 1), p n - meanQuanta m p)
        = Q * (∑ n ∈ Finset.range (m + 1), p n - (m + 1) * p 0) ∧
      (P - Q) * ∑ n ∈ Finset.range (m + 1), p n = P * p m - Q * p 0 := by
    intro m
    induction m with
    | zero => intro _; simp [meanQuanta]; ring
    | succ m ih =>
      intro hm
      obtain ⟨h1, h2, h3⟩ := ih (by omega)
      have db := detailed_balance hs (show m < N by omega)
      have hM : meanQuanta (m + 1) p = meanQuanta m p + ((m : ℝ) + 1) * p (m + 1) := by
        unfold meanQuanta
        rw [Finset.sum_range_succ _ (m + 1)]
        push_cast
        ring
      rw [hM, Finset.sum_range_succ _ (m + 1)]
      push_cast
      refine ⟨?_, ?_, ?_⟩
      · linear_combination h1 + ((m : ℝ) + 1) * db
      · linear_combination h2 + h3 - db
      · linear_combination h3 - db
  obtain ⟨h1, h2, -⟩ := key N le_rfl
  rw [hs.total] at h1 h2
  exact ⟨h1, by rw [← h2, mul_one]⟩

/-- A nonnegative edge population bounded by `r^N` with `0 ≤ r < 1` vanishes for large `N`
even after multiplication by the number `N+1` of levels. -/
theorem edge_vanishes {r : ℝ} (hr0 : 0 ≤ r) (hr1 : r < 1) {a : ℕ → ℝ}
    (h0 : ∀ N, 0 ≤ a N) (h : ∀ N, a N ≤ r ^ N) :
    Tendsto (fun N : ℕ => ((N : ℝ) + 1) * a N) atTop (𝓝 0) := by
  have h1 := (tendsto_self_mul_const_pow_of_lt_one hr0 hr1).add
    (tendsto_pow_atTop_nhds_zero_of_lt_one hr0 hr1)
  rw [add_zero] at h1
  refine squeeze_zero (fun N => mul_nonneg (by positivity) (h0 N)) (fun N => ?_) h1
  have h2 := mul_le_mul_of_nonneg_left (h N) (show (0 : ℝ) ≤ (N : ℝ) + 1 by positivity)
  linarith

/-- No level holds more than the whole population. -/
theorem population_le_one (hs : IsStationary P Q N p) {n : ℕ} (hn : n ≤ N) : p n ≤ 1 := by
  rw [← hs.total]
  exact Finset.single_le_sum (fun k _ => hs.nonneg k) (Finset.mem_range.2 (by omega))

/-- Vibrational heating with a cutoff, for `P, Q > 0`: every truncated ladder has a unique
stationary distribution. Its mean tends to `P/(Q-P)` with growing `N` if `P < Q`, and is at
least `N/2` if `P ≥ Q`. -/
theorem vibrational_heating_cutoff (hP : 0 < P) (hQ : 0 < Q) :
    (∀ N, ∃! p, IsStationary P Q N p) ∧
    (P < Q → ∀ p : ℕ → ℕ → ℝ, (∀ N, IsStationary P Q N (p N)) →
      Tendsto (fun N => meanQuanta N (p N)) atTop (𝓝 (P / (Q - P)))) ∧
    (Q ≤ P → ∀ N p, IsStationary P Q N p → (N : ℝ) / 2 ≤ meanQuanta N p) := by
  refine ⟨fun N => ⟨ladderDist P Q N, (stationary_iff hP hQ).2 rfl,
    fun q hq => (stationary_iff hP hQ).1 hq⟩, fun hPQ p hs => ?_, fun hPQ N p hs => ?_⟩
  · -- the top population is exponentially small in `N`
    have hr : 0 ≤ P / Q := (div_pos hP hQ).le
    have edge := edge_vanishes hr ((div_lt_one hQ).2 hPQ) (a := fun N => p N N)
      (fun N => (hs N).nonneg N) (fun N => by
        show p N N ≤ (P / Q) ^ N
        rw [geometric_populations hQ (hs N) N le_rfl]
        exact mul_le_of_le_one_right (pow_nonneg hr N)
          (population_le_one (hs N) (Nat.zero_le N)))
    have h := ((tendsto_const_nhds (x := (1 : ℝ))).sub edge).const_mul (P / (Q - P))
    rw [sub_zero, mul_one] at h
    refine h.congr fun N => ?_
    rw [div_mul_eq_mul_div, div_eq_iff (sub_pos.2 hPQ).ne']
    linear_combination -(mean_balance (hs N)).1
  · -- populations do not decrease with `n`, so the mean is at least half the cutoff
    have key : ∀ m ≤ N, ∑ n ∈ Finset.range (m + 1), p n ≤ ((m : ℝ) + 1) * p m ∧
        (m : ℝ) * ∑ n ∈ Finset.range (m + 1), p n ≤ 2 * meanQuanta m p := by
      intro m
      induction m with
      | zero => intro _; simp [meanQuanta]
      | succ m ih =>
        intro hm
        obtain ⟨h1, h2⟩ := ih (by omega)
        have db := detailed_balance hs (show m < N by omega)
        have hmono : p m ≤ p (m + 1) := by
          refine le_of_mul_le_mul_left ?_ hQ
          rw [db]
          exact mul_le_mul_of_nonneg_right hPQ (hs.nonneg m)
        have h3 := mul_le_mul_of_nonneg_left hmono (show (0 : ℝ) ≤ (m : ℝ) + 1 by positivity)
        unfold meanQuanta at h2 ⊢
        rw [Finset.sum_range_succ _ (m + 1), Finset.sum_range_succ _ (m + 1)]
        push_cast
        constructor <;> linarith
    have h := (key N le_rfl).2
    rw [hs.total] at h
    linarith

/-- For `P > Q > 0` the stationary mean follows the cutoff: its distance from the top level
`N` tends to `Q/(P-Q)`. -/
theorem pileup_at_cutoff (hQ : 0 < Q) (hPQ : Q < P) (p : ℕ → ℕ → ℝ)
    (hs : ∀ N, IsStationary P Q N (p N)) :
    Tendsto (fun N : ℕ => (N : ℝ) - meanQuanta N (p N)) atTop (𝓝 (Q / (P - Q))) := by
  have hP : 0 < P := hQ.trans hPQ
  have hr : 0 ≤ Q / P := (div_pos hQ hP).le
  -- now the ground population is exponentially small in `N`
  have edge := edge_vanishes hr ((div_lt_one hP).2 hPQ) (a := fun N => p N 0)
    (fun N => (hs N).nonneg 0) (fun N => by
      have h1 : Q / P * (P / Q) = 1 := by field_simp
      have h2 : p N 0 = (Q / P) ^ N * p N N := by
        rw [geometric_populations hQ (hs N) N le_rfl, ← mul_assoc, ← mul_pow, h1, one_pow,
          one_mul]
      show p N 0 ≤ (Q / P) ^ N
      rw [h2]
      exact mul_le_of_le_one_right (pow_nonneg hr N) (population_le_one (hs N) le_rfl))
  have h := ((tendsto_const_nhds (x := (1 : ℝ))).sub edge).const_mul (Q / (P - Q))
  rw [sub_zero, mul_one] at h
  refine h.congr fun N => ?_
  rw [div_mul_eq_mul_div, div_eq_iff (sub_pos.2 hPQ).ne']
  linear_combination -(mean_balance (hs N)).2

/-- The hidden instability: for `P ≥ Q > 0` the ladder without cutoff has no stationary
probability distribution. -/
theorem no_stationary_without_cutoff (hQ : 0 < Q) (hPQ : Q ≤ P) :
    ¬ ∃ p : ℕ → ℝ, (∀ n, 0 ≤ p n) ∧ HasSum p 1 ∧
      ∀ n, popRate (heatRate P) (coolRate Q) p n = 0 := by
  rintro ⟨p, h0, hsum, hst⟩
  have hmono : Monotone p := by
    refine monotone_nat_of_le_succ fun n => ?_
    have h := zero_current (N := n) (fun k _ => hst k) n le_rfl
    simp only [coolRate, heatRate] at h
    push_cast at h
    have hc : 0 < Q * ((n : ℝ) + 1) := by positivity
    refine le_of_mul_le_mul_left ?_ hc
    rw [h]
    exact mul_le_mul_of_nonneg_right
      (mul_le_mul_of_nonneg_right hPQ (by positivity)) (h0 n)
  -- nonnegative, nondecreasing populations that tend to zero must all vanish
  have hz : p = fun _ => 0 := funext fun n =>
    le_antisymm (hmono.ge_of_tendsto hsum.summable.tendsto_atTop_zero n) (h0 n)
  rw [hz] at hsum
  exact zero_ne_one (hasSum_zero.unique hsum)

end

end VibrationalHeatingCutoff
```

```lean
#print axioms VibrationalHeatingCutoff.vibrational_heating_cutoff
#print axioms VibrationalHeatingCutoff.pileup_at_cutoff
#print axioms VibrationalHeatingCutoff.no_stationary_without_cutoff
```

```
'VibrationalHeatingCutoff.vibrational_heating_cutoff' depends on axioms: [propext, Classical.choice, Quot.sound]
'VibrationalHeatingCutoff.pileup_at_cutoff' depends on axioms: [propext, Classical.choice, Quot.sound]
'VibrationalHeatingCutoff.no_stationary_without_cutoff' depends on axioms: [propext, Classical.choice, Quot.sound]
```

## How the code encodes the ladder

`popRate` is gain minus loss. `IsStationary` requires nonnegative populations, zero above `N`, with total 1 and vanishing `popRate` on levels $0,\dots,N$. In the limits, `p N` is the distribution for cutoff `N`.

`zero_current` and `detailed_balance` carry out the current argument; `stationary_iff` gives existence and uniqueness. `mean_balance` replaces the weighted sums by an induction over partial ladders, in which `linear_combination` adds the link equation at each step. `edge_vanishes` supplies the limits.

One mistake is to drop the level $N+1$ but keep the loss $P(N+1)$ on the diagonal of the rate matrix. Population then leaks out of the top and no stationary distribution exists. `cutHeatRate` removes that loss.

## Stationary populations, not time evolution

For constant $P$ and $Q$ the theorems cover the stationary populations and mean of the truncated ladder, and the absence of a stationary distribution on the infinite ladder for $P\ge Q$ (`no_stationary_without_cutoff`). They say nothing about how populations evolve in time. That a real junction obeys these rate equations, without coherences, anharmonicity or a dependence of $P$ and $Q$ on the vibrational state, remains a physical assumption.
